import Mathlib

/-!
# Overlap of a single photon with a mismatched exponential mode

A two-level emitter releases one photon into a lossless, dispersion-free line. In the narrow-band model, with the transition frequency as carrier, the photon's wave packet is ξ(t) = √ga·exp(−ga·t/2) for t > 0. An observer addresses the temporal mode f(t) = √gb·exp(−gb·t/2 − i·dl·t), starting at the same instant. Here ga > 0 is the emitter's energy decay rate, gb > 0 is the energy decay rate of the observer's mode, and dl is that mode's centre angular frequency minus the transition angular frequency.

The following results are taken as given. The observer's mode contains one photon with probability η = |∫f*(t)ξ(t)dt|² = 4·ga·gb/((ga + gb)² + 4·dl²) and vacuum with probability 1 − η. Its Wigner function has a negative region exactly when η > 1/2, that is, when (ga + gb)² + 4·dl² < 8·ga·gb. The theorems are algebraic identities for these expressions.
-/

open Real

namespace OverlapOfASinglePhotonWith

/-- The vacuum weight 1 − η in the observer's mode equals ((ga − gb)² + 4·dl²)/((ga + gb)² + 4·dl²). -/
theorem vacuum_weight_from_rate_mismatch_and_detuning (ga gb dl : ℝ) (hga : 0 < ga) (hgb : 0 < gb) (hne : (ga + gb) ^ 2 + 4 * dl ^ 2 ≠ 0) :
    1 - 4 * ga * gb / ((ga + gb) ^ 2 + 4 * dl ^ 2) = ((ga - gb) ^ 2 + 4 * dl ^ 2) / ((ga + gb) ^ 2 + 4 * dl ^ 2) := by
  field_simp
  ring

/-- Completing the square in gb, the difference (ga + gb)² + 4·dl² − 8·ga·gb between the two sides of the condition for a negative Wigner region equals (gb − 3·ga)² + 4·dl² − 8·ga². -/
theorem wigner_negativity_condition_completed_square (ga gb dl : ℝ) (hga : 0 < ga) (hgb : 0 < gb) :
    (ga + gb) ^ 2 + 4 * dl ^ 2 - 8 * ga * gb = (gb - 3 * ga) ^ 2 + 4 * dl ^ 2 - 8 * ga ^ 2 := by
  ring

end OverlapOfASinglePhotonWith
